import Mathlib

/-!
# Nonlinearity of a differential capacitive half-bridge with parasitic capacitance

A movable plate lies between two parallel fixed plates driven at equal and opposite voltages. The field in each gap is uniform, and the movable plate is an isolated node with zero net charge. Its displacement divided by the rest gap is u, positive towards the positively driven plate. Each gap has rest capacitance c, so the gap capacitances are c/(1 − u) and c/(1 + u). The constant parasitic capacitance from the node to ground is p. Charge balance gives the ratio of node voltage to drive voltage as the difference of the gap capacitances over their sum plus p.

The parasitic fraction is k = p/(2c + p). The node voltage divided by its tangent slope at u = 0 is the normalised reading u/(1 − k u²), and its error relative to the tangent is k u²/(1 − k u²). U is the value of u at full scale.
-/

open Real

namespace NonlinearityOfADifferentialCapacitiveHalf

/-- The difference of the two gap capacitances, divided by their sum plus the parasitic capacitance, equals 2cu/(2c + p(1 − u²)). -/
theorem voltage_ratio_from_gap_capacitances (c p u : ℝ) (hc : 0 < c) (hp : 0 < p) (hu : 0 < u)
    (hne : c / (1 - u) + c / (1 + u) + p ≠ 0) (hne1 : 1 - u ≠ 0)
    (hne2 : 2 * c + p * (1 - u ^ 2) ≠ 0) :
    (c / (1 - u) - c / (1 + u)) / (c / (1 - u) + c / (1 + u) + p) = 2 * c * u / (2 * c + p * (1 - u ^ 2)) := by
  field_simp
  ring

/-- The relative error against the tangent line, minus its leading term k u², equals k²u⁴/(1 − k u²). -/
theorem tangent_error_minus_leading_term (u k : ℝ) (hu : 0 < u) (hk : 0 < k) (hne : 1 - k * u ^ 2 ≠ 0) :
    k * u ^ 2 / (1 - k * u ^ 2) - k * u ^ 2 = k ^ 2 * u ^ 4 / (1 - k * u ^ 2) := by
  field_simp
  ring

/-- The normalised reading at u, minus the value at u of the straight line through the origin and the reading at U, equals k u (u² − U²)/((1 − k u²)(1 − k U²)). -/
theorem deviation_from_end_point_line (u k U : ℝ) (hu : 0 < u) (hk : 0 < k) (hU : 0 < U) (hne : 1 - k * u ^ 2 ≠ 0)
    (hne1 : 1 - k * U ^ 2 ≠ 0) (hne2 : (1 - k * u ^ 2) * (1 - k * U ^ 2) ≠ 0) :
    u / (1 - k * u ^ 2) - u / (1 - k * U ^ 2) = k * u * (u ^ 2 - U ^ 2) / ((1 - k * u ^ 2) * (1 - k * U ^ 2)) := by
  grind

end NonlinearityOfADifferentialCapacitiveHalf
